import Mathlib

/-!
# Capacitance of a tilted plate: finite change of angle and Newton fit of the tilt

A flat electrode of width w, spanning radii a to b, is tilted by the angle al above a grounded plane across a charge-free vacuum gap. Radii are measured from the line where the two planes meet. The arcs at a and b and the end faces have zero normal field. The capacitance is then C(al) = K/al, with K = ε₀·w·ln(b/a); the theorems take this form as given and express capacitances in units of K, so that C becomes 1/al. The symbol dl is the angle by which the electrode turns towards the ground plane. The symbol g is a target capacitance divided by K, reached at the angle 1/g. The symbol x = g·al is the ratio of the current angle to that target angle, so 1 − x is the relative error of the angle. Derivatives are taken with respect to al.
-/

open Real

namespace CapacitanceOfATiltedPlateFinite

/-- For positive al and dl with al ≠ dl, reducing the angle from al to al − dl changes the capacitance 1/al, in units of K, by exactly dl/(al·(al − dl)). -/
theorem capacitance_change_for_finite_rotation (al dl : ℝ) (hal : 0 < al) (hdl : 0 < dl) (hne : al - dl ≠ 0) (hne1 : al * (al - dl) ≠ 0) :
    1 / (al - dl) - 1 / al = dl / (al * (al - dl)) := by
  field_simp
  ring

/-- For a positive angle al and a positive target g, one Newton step for the capacitance equation 1/al − g = 0 gives the new angle al·(2 − g·al). -/
theorem newton_step_for_tilt_angle (al g : ℝ) (hal : 0 < al) (hg : 0 < g) (hne : deriv (fun al ↦ 1 / al) al ≠ 0) :
    al - (1 / al - g) / deriv (fun al ↦ 1 / al) al = al * (2 - g * al) := by
  have hder : HasDerivAt (fun al ↦ 1 / al) _ al :=
    (hasDerivAt_const _ 1).fun_div (hasDerivAt_id' _) (by positivity)
  rw [hder.deriv]
  field_simp
  ring

/-- When the Newton step takes the positive angle ratio x to x·(2 − x), the new relative error 1 − x·(2 − x) equals the square of the old relative error 1 − x. -/
theorem newton_step_squares_relative_angle_error (x : ℝ) (hx : 0 < x) :
    1 - x * (2 - x) = (1 - x) ^ 2 := by
  ring

end CapacitanceOfATiltedPlateFinite
